import Mathlib

/-!
# Hard-sphere pair propagator: the image term and the free exchange factor

Two particles of mass m repel as hard spheres of diameter a at inverse temperature β = 1/(k_B T). With D = ħ²/m, their reduced radial s wave propagates as on a line, with the Gaussian G(r) = exp(−r²/(4t))/√(4πt), where t = Dβ. An image imposes the node at r = a, giving the propagator G(r − r′) − G(r + r′ − 2a).

In the first theorem, s and w are the radial separations r and r′, aa is the diameter a, and t is Dβ.

Exchange connects the relative position vector to its opposite, a distance 2r away. In the second theorem, s is the separation r, while w is the thermal wavelength λ = √(2πħ²β/m), so that w²/(2π) = Dβ. The variables s, w and t are positive.
-/

open Real

namespace HardSpherePairPropagatorTheImage

/-- The derivative of the image term −G(r + r′ − 2a) with respect to the diameter a, at a = 0, equals twice the derivative of G(r + r′) with respect to r. -/
theorem image_term_deriv_in_diameter_at_zero (s t w : ℝ) (hs : 0 < s) (ht : 0 < t) (hw : 0 < w) :
    deriv (fun aa ↦ (-exp ((-(s + w - 2 * aa) ^ 2) / (4 * t))) / √(4 * π * t)) 0 = 2 * deriv (fun s ↦ exp ((-(s + w) ^ 2) / (4 * t)) / √(4 * π * t)) s := by
  have hder1 : HasDerivAt (fun aa ↦ (-exp ((-(s + w - 2 * aa) ^ 2) / (4 * t))) / √(4 * π * t)) _ 0 :=
    (((((hasDerivAt_id' _).const_mul 2).const_sub (s + w)).fun_pow 2).fun_neg.div_const (4 * t)).exp.fun_neg.div_const (√(4 * π * t))
  have hder2 : HasDerivAt (fun s ↦ exp ((-(s + w) ^ 2) / (4 * t)) / √(4 * π * t)) _ s :=
    ((((hasDerivAt_id' _).add_const w).fun_pow 2).fun_neg.div_const (4 * t)).exp.div_const (√(4 * π * t))
  rw [hder1.deriv, hder2.deriv]
  ring

/-- With Dβ = λ²/(2π), the free Gaussian factor exp(−(2r)²/(4Dβ)) for the exchange displacement 2r equals exp(−2πr²/λ²). -/
theorem free_exchange_factor_in_thermal_wavelength (s w : ℝ) (hs : 0 < s) (hw : 0 < w) :
    exp ((-(2 * s) ^ 2) / (4 * (w ^ 2 / (2 * π)))) = exp ((-2) * π * s ^ 2 / w ^ 2) := by
  field_simp
  ring

end HardSpherePairPropagatorTheImage
